import Mathlib

/-!
# Two-photon rate with squeezed vacuum: logarithmic slope, loss and dispersion

Squeezed vacuum from a degenerate parametric amplifier, pumped monochromatically at 2ω₀, has uniform gain and phase over a narrow band around ω₀. It weakly drives an instantaneous two-photon process (absorption or sum-frequency generation) whose line peaks at 2ω₀.

At the source, nb is the number of photons per mode, Bs the bandwidth in hertz, and Φ = nb·Bs the photon flux. The overlap factor xs is ∫(1−|x|)k(2π·Bs·x)dx over −1 ≤ x ≤ 1, with k the line shape versus angular detuning and k(0) = 1. Ts is the path's uniform power transmission. Fs is the squared modulus of the band average of exp(i[θ(ν)+θ(−ν)]), with θ(ν) the dispersive phase at detuning ν. All variables are positive.

Rates are divided by K₀, where a laser of flux Φ gives rate K₀Φ². The rate expressions are taken as given; without loss or dispersion the rate is Bs·Φ + (1+2·xs)Φ².
-/

open Real

namespace TwoPhotonRateWithSqueezedVacuum

/-- At fixed Bs and xs, the logarithmic slope of the rate Bs·Φ + (1+2·xs)Φ² with respect to nb, where Φ = nb·Bs, equals 1 + nb/(nb + n×). Here n× = 1/(1+2·xs) is the crossover number of photons per mode. -/
theorem log_slope_of_rate_in_photons_per_mode (nb xs Bs : ℝ) (hnb : 0 < nb) (hxs : 0 < xs) (hBs : 0 < Bs) :
    nb * deriv (fun nb ↦ log (Bs * (nb * Bs) + (1 + 2 * xs) * (nb * Bs) ^ 2)) nb = 1 + nb / (nb + 1 / (1 + 2 * xs)) := by
  have hder : HasDerivAt (fun nb ↦ log (Bs * (nb * Bs) + (1 + 2 * xs) * (nb * Bs) ^ 2)) _ nb :=
    ((((hasDerivAt_id' _).mul_const Bs).const_mul Bs).fun_add ((((hasDerivAt_id' _).mul_const Bs).fun_pow 2).const_mul (1 + 2 * xs))).log (by positivity)
  rw [hder.deriv]
  field_simp
  ring

/-- The lossless rate multiplied by Ts² equals Ts·Bs·Φd + (1+2·xs)Φd², where Φd = Ts·nb·Bs is the delivered flux. Referred to this flux, the linear coefficient gains a factor Ts and the quadratic coefficient is unchanged. -/
theorem attenuated_rate_in_terms_of_delivered_flux (nb xs Ts Bs : ℝ) (hnb : 0 < nb) (hxs : 0 < xs) (hTs : 0 < Ts) (hBs : 0 < Bs) :
    Ts ^ 2 * (Bs * (nb * Bs) + (1 + 2 * xs) * (nb * Bs) ^ 2) = Ts * Bs * (Ts * nb * Bs) + (1 + 2 * xs) * (Ts * nb * Bs) ^ 2 := by
  ring

/-- With dispersion and no loss, the coherent contribution Fs·Bs²·nb(nb+1) and the incoherent contribution 2·xs·nb²·Bs² to the rate add up to Fs·Bs·Φ + (Fs+2·xs)Φ², where Φ = nb·Bs. -/
theorem dispersed_rate_splits_into_linear_and_quadratic_terms (nb xs Bs Fs : ℝ) (hnb : 0 < nb) (hxs : 0 < xs) (hBs : 0 < Bs) (hFs : 0 < Fs) :
    Fs * Bs ^ 2 * nb * (nb + 1) + 2 * xs * nb ^ 2 * Bs ^ 2 = Fs * Bs * (nb * Bs) + (Fs + 2 * xs) * (nb * Bs) ^ 2 := by
  ring

end TwoPhotonRateWithSqueezedVacuum
